import Mathlib

/-!
# Plane-wave cutoff error at a Coulomb nucleus: two prefactor identities

An electron state in a crystal with bare Coulomb nuclei is expanded in plane waves up to wave number Kc (Hartree atomic units). Z is the nuclear charge, Om the cell volume, and rho = |ψ(0)|² the density at the nucleus of the state ψ, normalised in the cell. The smoothed number of plane waves is N = Om·Kc³/(6π²).

The premises are that oscillating terms average out and that Kc is large, so the omitted Fourier components follow the tail 8πZψ(0)/K⁴ set by the nuclear cusp. This tail's kinetic energy, 16Z²·rho/(3Kc³), is the leading eigenvalue error. Its potential energy is the integral of the kernel −4πZ/|K−K′|² between two tails, with measure d³K d³K′/(2π)⁶. Integrating 1/|K−K′|² over both directions gives 8π²/(KK′) times a logarithm. The theorems verify the algebra of the prefactors; the integrals are taken as given.
-/

open Real

namespace PlaneWaveCutoffErrorAtA

/-- With N = Om·Kc³/(6π²) plane waves, the expression 8Z²·Om·rho/(9π²N) equals the leading eigenvalue error 16Z²·rho/(3Kc³). -/
theorem leading_error_in_terms_of_basis_size (Kc Z rho Om : ℝ) (hKc : 0 < Kc) (hZ : 0 < Z) (hrho : 0 < rho) (hOm : 0 < Om) :
    8 * Z ^ 2 * Om * rho / (9 * π ^ 2 * (Om * Kc ^ 3 / (6 * π ^ 2))) = 16 * Z ^ 2 * rho / (3 * Kc ^ 3) := by
  field_simp
  ring

/-- In the potential energy of the tail, the Coulomb factor −4πZ, the angular factor 8π², the squared tail amplitude (8πZ)²·rho and the measure factor 1/(2π)⁶ multiply to −32Z³·rho/π. -/
theorem tail_potential_energy_prefactor (Z rho : ℝ) (hZ : 0 < Z) (hrho : 0 < rho) :
    (-4) * π * Z * 8 * π ^ 2 * (8 * π * Z) ^ 2 * rho / (2 * π) ^ 6 = (-32) * Z ^ 3 * rho / π := by
  field_simp
  ring

end PlaneWaveCutoffErrorAtA
